import Mathlib

/-!
# Rate and selectivity control for one surface intermediate with two exits

A reactant R adsorbs reversibly on a free surface site as the intermediate I*, which leaves irreversibly as the product P or the by-product Q. The description is mean-field, at steady state and fixed temperature. Adsorption has the forward rate constant k1 and the equilibrium constant K1, and p is the pressure of R. The exits to P and Q are first order in the coverage th of I*, with rate constants kP and kQ. Here D = k1·p + k1/K1 + kP + kQ and th = k1·p/D. Per surface site, P forms at the rate rP = kP·th and R is consumed at the net rate rR = (kP + kQ)·th. The selectivity is Sel = rP/rR, and lam is a common scaling factor. The degree of control of a step with forward constant k over a quantity X is k·∂ln X/∂k, with p, K1 and the other forward constants fixed.
-/

open Real

namespace RateAndSelectivityControlForOne

/-- With the coverage th = k1·p/D, the net adsorption rate of R equals the total rate of the two exits. -/
theorem coverage_satisfies_steady_state (k1 p K1 kP kQ D th : ℝ) (hk1 : 0 < k1) (hp : 0 < p) (hK1 : 0 < K1) (hkP : 0 < kP)
    (hkQ : 0 < kQ) (eD : D = k1 * p + k1 / K1 + kP + kQ) (eth : th = k1 * p / D) :
    k1 * (p * (1 - th) - th / K1) = (kP + kQ) * th := by
  subst eth eD
  field_simp
  ring

/-- Multiplying k1, kP and kQ by the same factor lam, at fixed K1 and p, multiplies the formation rate of P by lam. -/
theorem product_rate_scales_with_common_factor (k1 p K1 kP kQ lam D th rP : ℝ) (hk1 : 0 < k1) (hp : 0 < p) (hK1 : 0 < K1) (hkP : 0 < kP)
    (hkQ : 0 < kQ) (hlam : 0 < lam) (eD : D = k1 * p + k1 / K1 + kP + kQ)
    (eth : th = k1 * p / D) (erP : rP = kP * th) :
    lam * kP * (lam * k1 * p / (lam * k1 * p + lam * k1 / K1 + lam * kP + lam * kQ)) = lam * rP := by
  subst erP eth eD
  field_simp

/-- The degree of rate control of the adsorption step over the formation of P is (kP + kQ)/D. -/
theorem adsorption_control_of_product_rate (k1 p K1 kP kQ D : ℝ) (hk1 : 0 < k1) (hp : 0 < p) (hK1 : 0 < K1) (hkP : 0 < kP)
    (hkQ : 0 < kQ) (eD : D = k1 * p + k1 / K1 + kP + kQ) :
    k1 * deriv (fun k1 ↦ log (kP * (k1 * p / (k1 * p + k1 / K1 + kP + kQ)))) k1 = (kP + kQ) / D := by
  subst eD
  have hder : HasDerivAt (fun k1 ↦ log (kP * (k1 * p / (k1 * p + k1 / K1 + kP + kQ)))) _ k1 :=
    ((((hasDerivAt_id' _).mul_const p).fun_div (((((hasDerivAt_id' _).mul_const p).fun_add ((hasDerivAt_id' _).div_const K1)).add_const kP).add_const kQ) (by positivity)).const_mul kP).log (by positivity)
  rw [hder.deriv]
  field_simp
  ring

/-- The degree of rate control of the adsorption step over the consumption of R is (kP + kQ)/D. -/
theorem adsorption_control_of_reactant_consumption (k1 p K1 kP kQ D : ℝ) (hk1 : 0 < k1) (hp : 0 < p) (hK1 : 0 < K1) (hkP : 0 < kP)
    (hkQ : 0 < kQ) (eD : D = k1 * p + k1 / K1 + kP + kQ) :
    k1 * deriv (fun k1 ↦ log ((kP + kQ) * (k1 * p / (k1 * p + k1 / K1 + kP + kQ)))) k1 = (kP + kQ) / D := by
  subst eD
  have hder : HasDerivAt (fun k1 ↦ log ((kP + kQ) * (k1 * p / (k1 * p + k1 / K1 + kP + kQ)))) _ k1 :=
    ((((hasDerivAt_id' _).mul_const p).fun_div (((((hasDerivAt_id' _).mul_const p).fun_add ((hasDerivAt_id' _).div_const K1)).add_const kP).add_const kQ) (by positivity)).const_mul (kP + kQ)).log (by positivity)
  rw [hder.deriv]
  field_simp
  ring

/-- The degree of rate control of the exit to P over the formation of P is 1 − kP/D. -/
theorem product_exit_control_of_product_rate (k1 p K1 kP kQ D : ℝ) (hk1 : 0 < k1) (hp : 0 < p) (hK1 : 0 < K1) (hkP : 0 < kP)
    (hkQ : 0 < kQ) (eD : D = k1 * p + k1 / K1 + kP + kQ) :
    kP * deriv (fun kP ↦ log (kP * (k1 * p / (k1 * p + k1 / K1 + kP + kQ)))) kP = 1 - kP / D := by
  subst eD
  have hder : HasDerivAt (fun kP ↦ log (kP * (k1 * p / (k1 * p + k1 / K1 + kP + kQ)))) _ kP :=
    ((hasDerivAt_id' _).fun_mul ((hasDerivAt_const _ (k1 * p)).fun_div (((hasDerivAt_id' _).const_add (k1 * p + k1 / K1)).add_const kQ) (by positivity))).log (by positivity)
  rw [hder.deriv]
  field_simp
  ring

/-- The degree of rate control of the exit to P over the consumption of R is the selectivity minus kP/D. -/
theorem product_exit_control_of_reactant_consumption (k1 p K1 kP kQ D th rP rR Sel : ℝ) (hk1 : 0 < k1) (hp : 0 < p) (hK1 : 0 < K1)
    (hkP : 0 < kP) (hkQ : 0 < kQ) (eD : D = k1 * p + k1 / K1 + kP + kQ)
    (eth : th = k1 * p / D) (erP : rP = kP * th) (erR : rR = (kP + kQ) * th)
    (eSel : Sel = rP / rR) :
    kP * deriv (fun kP ↦ log ((kP + kQ) * (k1 * p / (k1 * p + k1 / K1 + kP + kQ)))) kP = Sel - kP / D := by
  subst eSel erR erP eth eD
  have hder : HasDerivAt (fun kP ↦ log ((kP + kQ) * (k1 * p / (k1 * p + k1 / K1 + kP + kQ)))) _ kP :=
    (((hasDerivAt_id' _).add_const kQ).fun_mul ((hasDerivAt_const _ (k1 * p)).fun_div (((hasDerivAt_id' _).const_add (k1 * p + k1 / K1)).add_const kQ) (by positivity))).log (by positivity)
  rw [hder.deriv]
  field_simp
  ring

/-- The degree of rate control of the exit to Q over the formation of P is −kQ/D. -/
theorem byproduct_exit_control_of_product_rate (k1 p K1 kP kQ D : ℝ) (hk1 : 0 < k1) (hp : 0 < p) (hK1 : 0 < K1) (hkP : 0 < kP)
    (hkQ : 0 < kQ) (eD : D = k1 * p + k1 / K1 + kP + kQ) :
    kQ * deriv (fun kQ ↦ log (kP * (k1 * p / (k1 * p + k1 / K1 + kP + kQ)))) kQ = (-kQ) / D := by
  subst eD
  have hder : HasDerivAt (fun kQ ↦ log (kP * (k1 * p / (k1 * p + k1 / K1 + kP + kQ)))) _ kQ :=
    (((hasDerivAt_const _ (k1 * p)).fun_div ((hasDerivAt_id' _).const_add (k1 * p + k1 / K1 + kP)) (by positivity)).const_mul kP).log (by positivity)
  rw [hder.deriv]
  field_simp
  ring

/-- The degree of rate control of the exit to Q over the consumption of R is one minus the selectivity, minus kQ/D. -/
theorem byproduct_exit_control_of_reactant_consumption (k1 p K1 kP kQ D th rP rR Sel : ℝ) (hk1 : 0 < k1) (hp : 0 < p) (hK1 : 0 < K1)
    (hkP : 0 < kP) (hkQ : 0 < kQ) (eD : D = k1 * p + k1 / K1 + kP + kQ)
    (eth : th = k1 * p / D) (erP : rP = kP * th) (erR : rR = (kP + kQ) * th)
    (eSel : Sel = rP / rR) :
    kQ * deriv (fun kQ ↦ log ((kP + kQ) * (k1 * p / (k1 * p + k1 / K1 + kP + kQ)))) kQ = 1 - Sel - kQ / D := by
  subst eSel erR erP eth eD
  have hder : HasDerivAt (fun kQ ↦ log ((kP + kQ) * (k1 * p / (k1 * p + k1 / K1 + kP + kQ)))) _ kQ :=
    (((hasDerivAt_id' _).const_add kP).fun_mul ((hasDerivAt_const _ (k1 * p)).fun_div ((hasDerivAt_id' _).const_add (k1 * p + k1 / K1 + kP)) (by positivity))).log (by positivity)
  rw [hder.deriv]
  field_simp
  ring

/-- The degree of control of the exit to P over the selectivity is 1 − kP/(kP + kQ). -/
theorem product_exit_control_of_selectivity (k1 p K1 kP kQ : ℝ) (hk1 : 0 < k1) (hp : 0 < p) (hK1 : 0 < K1) (hkP : 0 < kP)
    (hkQ : 0 < kQ) :
    kP * deriv (fun kP ↦ log (kP * (k1 * p / (k1 * p + k1 / K1 + kP + kQ)) / ((kP + kQ) * (k1 * p / (k1 * p + k1 / K1 + kP + kQ))))) kP = 1 - kP / (kP + kQ) := by
  have hder : HasDerivAt (fun kP ↦ log (kP * (k1 * p / (k1 * p + k1 / K1 + kP + kQ)) / ((kP + kQ) * (k1 * p / (k1 * p + k1 / K1 + kP + kQ))))) _ kP :=
    (((hasDerivAt_id' _).fun_mul ((hasDerivAt_const _ (k1 * p)).fun_div (((hasDerivAt_id' _).const_add (k1 * p + k1 / K1)).add_const kQ) (by positivity))).fun_div (((hasDerivAt_id' _).add_const kQ).fun_mul ((hasDerivAt_const _ (k1 * p)).fun_div (((hasDerivAt_id' _).const_add (k1 * p + k1 / K1)).add_const kQ) (by positivity))) (by positivity)).log (by positivity)
  rw [hder.deriv]
  field_simp
  ring

/-- The degree of control of the exit to Q over the selectivity is −(1 − kP/(kP + kQ)). -/
theorem byproduct_exit_control_of_selectivity (k1 p K1 kP kQ : ℝ) (hk1 : 0 < k1) (hp : 0 < p) (hK1 : 0 < K1) (hkP : 0 < kP)
    (hkQ : 0 < kQ) :
    kQ * deriv (fun kQ ↦ log (kP * (k1 * p / (k1 * p + k1 / K1 + kP + kQ)) / ((kP + kQ) * (k1 * p / (k1 * p + k1 / K1 + kP + kQ))))) kQ = -(1 - kP / (kP + kQ)) := by
  have hder : HasDerivAt (fun kQ ↦ log (kP * (k1 * p / (k1 * p + k1 / K1 + kP + kQ)) / ((kP + kQ) * (k1 * p / (k1 * p + k1 / K1 + kP + kQ))))) _ kQ :=
    ((((hasDerivAt_const _ (k1 * p)).fun_div ((hasDerivAt_id' _).const_add (k1 * p + k1 / K1 + kP)) (by positivity)).const_mul kP).fun_div (((hasDerivAt_id' _).const_add kP).fun_mul ((hasDerivAt_const _ (k1 * p)).fun_div ((hasDerivAt_id' _).const_add (k1 * p + k1 / K1 + kP)) (by positivity))) (by positivity)).log (by positivity)
  rw [hder.deriv]
  field_simp
  ring

end RateAndSelectivityControlForOne
